import Mathlib

/-!
# Sputtered ions crossing a planar potential barrier

Sputtered atoms leave a target with a cosine angular law and the normalised Thompson energy density 2UE/(E + U)³ in the emitted flux, where E is the kinetic energy and U > 0 the surface binding energy. At the foot of a static planar barrier they become singly charged ions, with a probability independent of energy and direction and without a change of velocity. The ions fly without collisions or magnetic force. W > 0 is the barrier height as an energy, and M is the ion mass.

In normal_velocity_flux_element, y is the velocity component normal to the target beyond the barrier, and √(y² + 2W/M) is the same component at the foot. In escaped_energy_density_is_thompson, y is the kinetic energy of an escaped ion beyond the barrier. In escaped_energy_density_stationary_point, this energy is x.
-/

open Real

namespace SputteredIonsCrossingAPlanarPotential

/-- The normal velocity at the foot of the barrier, times its derivative with respect to the normal velocity y beyond the barrier, equals y. -/
theorem normal_velocity_flux_element (y W M : ℝ) (hy : 0 < y) (hW : 0 < W) (hM : 0 < M) :
    √(y ^ 2 + 2 * W / M) * deriv (fun y ↦ √(y ^ 2 + 2 * W / M)) y = y := by
  have hder : HasDerivAt (fun y ↦ √(y ^ 2 + 2 * W / M)) _ y :=
    (((hasDerivAt_id' _).fun_pow 2).add_const (2 * W / M)).sqrt (by positivity)
  rw [hder.deriv]
  field_simp
  ring

/-- The Thompson density at the initial energy y + W, times the escaping share 1 − W/(y + W), equals U/(U + W) times the Thompson density at energy y with U replaced by U + W. -/
theorem escaped_energy_density_is_thompson (y U W : ℝ) (hy : 0 < y) (hU : 0 < U) (hW : 0 < W) :
    2 * U * (y + W) / (y + W + U) ^ 3 * (1 - W / (y + W)) = U / (U + W) * 2 * (U + W) * y / (y + U + W) ^ 3 := by
  field_simp
  ring

/-- The derivative with respect to x of x/(x + U + W)³, the energy dependence of the escaped ions' density, is zero at x = (U + W)/2. -/
theorem escaped_energy_density_stationary_point (U W : ℝ) (hU : 0 < U) (hW : 0 < W) :
    deriv (fun x ↦ x / (x + U + W) ^ 3) ((U + W) / 2) = 0 := by
  have hder : HasDerivAt (fun x ↦ x / (x + U + W) ^ 3) _ ((U + W) / 2) :=
    (hasDerivAt_id' _).fun_div ((((hasDerivAt_id' _).add_const U).add_const W).fun_pow 3) (by positivity)
  rw [hder.deriv]
  ring

end SputteredIonsCrossingAPlanarPotential
